import Mathlib

/-!
# Steps towards the Strickler–Berg relation for the radiative lifetime of a dye in solution

The Strickler–Berg relation links a dye's radiative lifetime to its spectra. Randomly oriented molecules in a transparent solvent of refractive index nn couple weakly to light. Their lower and upper electronic levels have degeneracies gl and gu; Dd is the squared transition dipole summed over sublevels, independent of nuclear geometry (Condon premise); ff is the local-field factor.

w is angular frequency, cc the vacuum light speed, hb is ħ, e0 the vacuum permittivity. A mode in volume Vol holds Np photons; Esq is its squared vacuum field amplitude. The absorption cross-section is Ks·w, and the spontaneous emission rate per unit w is Bs·w³, each times a unit-area line shape. u is hb·w/(k_B·T) at temperature T.

In a non-Condon harmonic model the dipole is proportional to 1 + et·q; the dimensionless coordinate q has mean 0 (lower level) or a1 (upper) and thermal variance a2 in both.
-/

open Real

namespace StepsTowardsTheStricklerBergRelation

/-- With Esq = hb·w/(2·e0·nn²·Vol), the field energy e0·nn²·Vol·Esq·(2·Np + 1) of a mode holding Np photons equals hb·w·(Np + 1/2). -/
theorem field_amplitude_gives_mode_energy (w nn hb e0 Vol Np Esq : ℝ) (hw : 0 < w) (hnn : 0 < nn) (hhb : 0 < hb) (he0 : 0 < e0)
    (hVol : 0 < Vol) (hNp : 0 < Np) (eEsq : Esq = hb * w / (2 * e0 * nn ^ 2 * Vol)) :
    e0 * nn ^ 2 * Vol * Esq * (2 * Np + 1) = hb * w * (Np + 1 / 2) := by
  subst eEsq
  field_simp

/-- The number of modes per unit volume with wave number below nn·w/cc, counting two polarisations, has the derivative nn³·w²/(π²·cc³) with respect to w. This is the density of modes in the solvent. -/
theorem mode_density_is_derivative_of_mode_count (w nn cc : ℝ) (hw : 0 < w) (hnn : 0 < nn) (hcc : 0 < cc) :
    deriv (fun w ↦ 2 * (4 * π / 3) * (nn * w / cc) ^ 3 / (2 * π) ^ 3) w = nn ^ 3 * w ^ 2 / (π ^ 2 * cc ^ 3) := by
  have hder : HasDerivAt (fun w ↦ 2 * (4 * π / 3) * (nn * w / cc) ^ 3 / (2 * π) ^ 3) _ w :=
    (((((hasDerivAt_id' _).const_mul nn).div_const cc).fun_pow 3).const_mul (2 * (4 * π / 3))).div_const ((2 * π) ^ 3)
  rw [hder.deriv]
  grind

/-- With Esq = hb·w/(2·e0·nn²·Vol), the golden-rule expression for the absorption rate, without its line shape, divided by the photon flux Np·cc/(nn·Vol) equals Ks·w, where Ks = π·ff²·Dd/(3·hb·e0·nn·cc·gl). -/
theorem golden_rule_absorption_rate_over_photon_flux (w nn cc hb e0 ff Dd Vol gl Np Esq Ks : ℝ) (hw : 0 < w) (hnn : 0 < nn) (hcc : 0 < cc)
    (hhb : 0 < hb) (he0 : 0 < e0) (hff : 0 < ff) (hDd : 0 < Dd) (hVol : 0 < Vol)
    (hgl : 0 < gl) (hNp : 0 < Np) (eEsq : Esq = hb * w / (2 * e0 * nn ^ 2 * Vol))
    (eKs : Ks = π * ff ^ 2 * Dd / (3 * hb * e0 * nn * cc * gl)) :
    2 * π / hb ^ 2 * ff ^ 2 * Esq * Np * Dd / (3 * gl) / (Np * cc / (nn * Vol)) = Ks * w := by
  subst eKs eEsq
  field_simp

/-- With Esq = hb·w/(2·e0·nn²·Vol), the golden-rule expression for spontaneous emission into one mode, without its line shape, times the number Vol·nn³·w²/(π²·cc³) of modes per unit angular frequency equals Bs·w³, where Bs = ff²·nn·Dd/(3·π·hb·e0·cc³·gu). -/
theorem golden_rule_emission_rate_times_mode_density (w nn cc hb e0 ff Dd Vol gu Bs Esq : ℝ) (hw : 0 < w) (hnn : 0 < nn) (hcc : 0 < cc)
    (hhb : 0 < hb) (he0 : 0 < e0) (hff : 0 < ff) (hDd : 0 < Dd) (hVol : 0 < Vol)
    (hgu : 0 < gu) (eBs : Bs = ff ^ 2 * nn * Dd / (3 * π * hb * e0 * cc ^ 3 * gu))
    (eEsq : Esq = hb * w / (2 * e0 * nn ^ 2 * Vol)) :
    2 * π / hb ^ 2 * ff ^ 2 * Esq * Dd / (3 * gu) * Vol * nn ^ 3 * w ^ 2 / (π ^ 2 * cc ^ 3) = Bs * w ^ 3 := by
  subst eEsq eBs
  field_simp

/-- The ratio Bs/Ks of the emission constant to the absorption constant equals nn²·gl/(π²·cc²·gu). The dipole strength, the local-field factor, hb and e0 cancel. -/
theorem ratio_of_emission_to_absorption_constant (nn cc hb e0 ff Dd gl gu Bs Ks : ℝ) (hnn : 0 < nn) (hcc : 0 < cc) (hhb : 0 < hb)
    (he0 : 0 < e0) (hff : 0 < ff) (hDd : 0 < Dd) (hgl : 0 < gl) (hgu : 0 < gu)
    (eBs : Bs = ff ^ 2 * nn * Dd / (3 * π * hb * e0 * cc ^ 3 * gu))
    (eKs : Ks = π * ff ^ 2 * Dd / (3 * hb * e0 * nn * cc * gl)) :
    Bs / Ks = nn ^ 2 * gl / (π ^ 2 * cc ^ 2 * gu) := by
  subst eKs eBs
  field_simp

/-- The classical cross-section ff²·w·α″/(nn·e0·cc) equals Ks·w, with the same Ks as from the golden rule, when α″ is replaced by π·Dd/(3·hb·gl), the imaginary part of the lower level's polarisability without its line shape. -/
theorem linear_response_cross_section_has_golden_rule_prefactor (w nn cc hb e0 ff Dd gl Ks : ℝ) (hw : 0 < w) (hnn : 0 < nn) (hcc : 0 < cc) (hhb : 0 < hb)
    (he0 : 0 < e0) (hff : 0 < ff) (hDd : 0 < Dd) (hgl : 0 < gl)
    (eKs : Ks = π * ff ^ 2 * Dd / (3 * hb * e0 * nn * cc * gl)) :
    ff ^ 2 * w * (π * Dd / (3 * hb * gl)) / (nn * e0 * cc) = Ks * w := by
  subst eKs
  ring

/-- In the non-Condon model, the ratio ((1 + et·a1)² + et²·a2)/(1 + et²·a2) of the mean squared dipole in the upper level to that in the lower level has the derivative 2·a1 with respect to the relative dipole slope et at et = 0. -/
theorem non_condon_factor_derivative_at_constant_dipole (a1 a2 : ℝ) (ha1 : 0 < a1) (ha2 : 0 < a2) (hne : 1 + 0 ^ 2 * a2 ≠ 0) :
    deriv (fun et ↦ ((1 + et * a1) ^ 2 + et ^ 2 * a2) / (1 + et ^ 2 * a2)) 0 = 2 * a1 := by
  have hder : HasDerivAt (fun et ↦ ((1 + et * a1) ^ 2 + et ^ 2 * a2) / (1 + et ^ 2 * a2)) _ 0 :=
    (((((hasDerivAt_id' _).mul_const a1).const_add 1).fun_pow 2).fun_add (((hasDerivAt_id' _).fun_pow 2).mul_const a2)).fun_div ((((hasDerivAt_id' _).fun_pow 2).mul_const a2).const_add 1) (by positivity)
  rw [hder.deriv]
  ring

end StepsTowardsTheStricklerBergRelation
